import Mathlib

/-!
# Coupling modulation of a ring resonator

A ring resonator is driven on resonance by a constant input through a bus coupler of variable strength; coupling, loss and modulation phase per round trip are small. The ring amplitude a (a² is the stored energy) obeys da/dt = −G1·a + k1·u, and the output amplitude is u − k1·a. Here u is the input amplitude, k1 the coupling, ki the intrinsic amplitude decay rate and G1 = ki + k1²/2 the loaded one. At the static coupling k the loaded rate is G = ki + k²/2, also called q. At time t after a switch from k to k1, the ring amplitude is astep. H is the transfer function from small coupling changes about k to the output amplitude, at real Laplace variable p; Hw is the same with the decay rate frozen at G. z is the squared angular modulation frequency.
-/

open Real

namespace CouplingModulationOfARingResonator

/-- The input power minus the output power equals the rate of change of the stored energy, as given by the ring equation, plus the intrinsic power loss. -/
theorem input_minus_output_power_eq_storage_plus_loss (ki k1 u a G1 : ℝ) (hki : 0 < ki) (hk1 : 0 < k1) (hu : 0 < u) (ha : 0 < a)
    (eG1 : G1 = ki + k1 ^ 2 / 2) :
    u ^ 2 - (u - k1 * a) ^ 2 = 2 * a * ((-G1) * a + k1 * u) + 2 * ki * a ^ 2 := by
  subst eG1
  ring

/-- If the decay rate is held at G while the coupling is k1, the power balance contains the additional term −(k1² − k²)·a². -/
theorem frozen_decay_rate_adds_term_to_power_balance (ki k k1 u a G : ℝ) (hki : 0 < ki) (hk : 0 < k) (hk1 : 0 < k1) (hu : 0 < u) (ha : 0 < a)
    (eG : G = ki + k ^ 2 / 2) :
    u ^ 2 - (u - k1 * a) ^ 2 = 2 * a * ((-G) * a + k1 * u) + 2 * ki * a ^ 2 - (k1 ^ 2 - k ^ 2) * a ^ 2 := by
  subst eG
  ring

/-- With the decay rate frozen at G, the slope of the static output amplitude with respect to the coupling, taken at k, equals the value of Hw at zero Laplace variable. -/
theorem frozen_decay_static_output_slope_eq_static_transfer (ki k u : ℝ) (hki : 0 < ki) (hk : 0 < k) (hu : 0 < u) (hne : 0 + (ki + k ^ 2 / 2) ≠ 0) :
    deriv (fun k1 ↦ u - k1 ^ 2 * u / (ki + k ^ 2 / 2)) k = (-(u * k / (ki + k ^ 2 / 2))) * (0 + 2 * (ki + k ^ 2 / 2)) / (0 + (ki + k ^ 2 / 2)) := by
  have hder : HasDerivAt (fun k1 ↦ u - k1 ^ 2 * u / (ki + k ^ 2 / 2)) _ k :=
    ((((hasDerivAt_id' _).fun_pow 2).mul_const u).div_const (ki + k ^ 2 / 2)).const_sub u
  rw [hder.deriv]
  field_simp
  ring

/-- The transfer function H divided by its static value is G·(p + 2·ki) / (2·ki·(p + G)). -/
theorem transfer_function_normalized_to_static_value (ki k u p G H : ℝ) (hki : 0 < ki) (hk : 0 < k) (hu : 0 < u) (hp : 0 < p)
    (hne : (-(u * k / (ki + k ^ 2 / 2))) * (0 + 2 * ki) / (0 + (ki + k ^ 2 / 2)) ≠ 0)
    (hne1 : 0 + (ki + k ^ 2 / 2) ≠ 0) (eG : G = ki + k ^ 2 / 2)
    (eH : H = (-(u * k / G)) * (p + 2 * ki) / (p + G)) :
    H / ((-(u * k / (ki + k ^ 2 / 2))) * (0 + 2 * ki) / (0 + (ki + k ^ 2 / 2))) = G * (p + 2 * ki) / (2 * ki * (p + G)) := by
  subst eH eG
  field_simp
  ring

/-- The squared magnitude of the field response is proportional to (z + 4·ki²)/(z + q²). The derivative of this fraction with respect to z is (q² − 4·ki²)/(z + q²)². -/
theorem deriv_squared_response_fraction_wrt_squared_frequency (ki q z : ℝ) (hki : 0 < ki) (hq : 0 < q) (hz : 0 < z) :
    deriv (fun z ↦ (z + 4 * ki ^ 2) / (z + q ^ 2)) z = (q ^ 2 - 4 * ki ^ 2) / (z + q ^ 2) ^ 2 := by
  have hder : HasDerivAt (fun z ↦ (z + 4 * ki ^ 2) / (z + q ^ 2)) _ z :=
    ((hasDerivAt_id' _).add_const (4 * ki ^ 2)).fun_div ((hasDerivAt_id' _).add_const (q ^ 2)) (by positivity)
  rw [hder.deriv]
  ring

/-- At critical coupling, where the intrinsic decay rate equals k²/2, the normalized field response is 1 for every positive p. -/
theorem normalized_response_eq_one_at_critical_coupling (k p : ℝ) (hk : 0 < k) (hp : 0 < p) :
    (k ^ 2 / 2 + k ^ 2 / 2) * (p + 2 * (k ^ 2 / 2)) / (2 * (k ^ 2 / 2) * (p + (k ^ 2 / 2 + k ^ 2 / 2))) = 1 := by
  field_simp
  ring

/-- The exponential expression for the ring amplitude after a sudden switch of the coupling from k to k1 satisfies the ring equation with coupling k1. -/
theorem step_response_satisfies_ring_equation (ki k k1 u t G1 G astep : ℝ) (hki : 0 < ki) (hk : 0 < k) (hk1 : 0 < k1) (hu : 0 < u)
    (ht : 0 < t) (eG1 : G1 = ki + k1 ^ 2 / 2) (eG : G = ki + k ^ 2 / 2)
    (eastep : astep = u * k1 / G1 + (u * k / G - u * k1 / G1) * exp ((-G1) * t)) :
    deriv (fun t ↦ u * k1 / (ki + k1 ^ 2 / 2) + (u * k / (ki + k ^ 2 / 2) - u * k1 / (ki + k1 ^ 2 / 2)) * exp ((-(ki + k1 ^ 2 / 2)) * t)) t = (-G1) * astep + k1 * u := by
  subst eastep eG eG1
  have hder : HasDerivAt (fun t ↦ u * k1 / (ki + k1 ^ 2 / 2) + (u * k / (ki + k ^ 2 / 2) - u * k1 / (ki + k1 ^ 2 / 2)) * exp ((-(ki + k1 ^ 2 / 2)) * t)) _ t :=
    (((hasDerivAt_id' _).const_mul (-(ki + k1 ^ 2 / 2))).exp.const_mul (u * k / (ki + k ^ 2 / 2) - u * k1 / (ki + k1 ^ 2 / 2))).const_add (u * k1 / (ki + k1 ^ 2 / 2))
  rw [hder.deriv]
  field_simp
  ring

/-- The transfer function with frozen decay rate, divided by the one with varying decay rate, is (p + 2·G)/(p + 2·ki). -/
theorem frozen_to_full_transfer_function_ratio (ki k u p G H Hw : ℝ) (hki : 0 < ki) (hk : 0 < k) (hu : 0 < u) (hp : 0 < p) (hne : H ≠ 0)
    (eG : G = ki + k ^ 2 / 2) (eH : H = (-(u * k / G)) * (p + 2 * ki) / (p + G))
    (eHw : Hw = (-(u * k / G)) * (p + 2 * G) / (p + G)) :
    Hw / H = (p + 2 * G) / (p + 2 * ki) := by
  subst eHw eH eG
  field_simp

end CouplingModulationOfARingResonator
